import Mathlib

/-!
# Exchange splitting and dephasing at the symmetric point of a double quantum dot

Two electrons occupy a double quantum dot, modelled by the two-site Hubbard Hamiltonian with on-site repulsion u, hopping energy th and detuning d (the full site-energy difference); epsq is the squared detuning. The following relations are taken as given.

The singlet–triplet splitting j obeys j[(u+j)²−epsq] = 4·th²·(u+j). Its zero-detuning value j0 satisfies j0(u+j0) = 4·th². Jtwo is the splitting when the higher doubly occupied singlet is dropped.

Weak quasi-static Gaussian detuning noise of zero mean and rms s dephases exchange oscillations with envelope (1+x²)^(−1/4), where x is the elapsed time divided by τ = ħ(u+j0)(u+2·j0)/(2·j0·s²). For j0 ≪ u, τ becomes τ₀ = ħu²/(2·j0·s²). At fixed x, the envelope's relative correction of first order in s² is proportional to x²/(1+x²)².

The theorems take u, th, d, j, j0 and x positive.
-/

open Real

namespace ExchangeSplittingAndDephasingAtThe

/-- With only one doubly occupied singlet kept, the splitting Jtwo = (√((u−d)² + 8·th²) − (u−d))/2 has derivative Jtwo/√((u−d)² + 8·th²) with respect to the detuning d. -/
theorem two_level_splitting_detuning_derivative (u th d Jtwo : ℝ) (hu : 0 < u) (hth : 0 < th) (hd : 0 < d)
    (hne : √((u - d) ^ 2 + 8 * th ^ 2) ≠ 0)
    (eJtwo : Jtwo = (√((u - d) ^ 2 + 8 * th ^ 2) - (u - d)) / 2) :
    deriv (fun d ↦ (√((u - d) ^ 2 + 8 * th ^ 2) - (u - d)) / 2) d = Jtwo / √((u - d) ^ 2 + 8 * th ^ 2) := by
  subst eJtwo
  have hder : HasDerivAt (fun d ↦ (√((u - d) ^ 2 + 8 * th ^ 2) - (u - d)) / 2) _ d :=
    ((((((hasDerivAt_id' _).const_sub u).fun_pow 2).add_const (8 * th ^ 2)).sqrt (by positivity)).fun_sub ((hasDerivAt_id' _).const_sub u)).div_const 2
  rw [hder.deriv]
  field_simp
  ring

/-- The squared detuning epsq = (j−j0)(u+j)(u+j+j0)/j satisfies the singlet eigenvalue condition, with 4·th² written as j0(u+j0). -/
theorem squared_detuning_solves_singlet_eigenvalue_condition (u j j0 epsq : ℝ) (hu : 0 < u) (hj : 0 < j) (hj0 : 0 < j0)
    (eepsq : epsq = (j - j0) * (u + j) * (u + j + j0) / j) :
    j * ((u + j) ^ 2 - epsq) = j0 * (u + j0) * (u + j) := by
  subst eepsq
  field_simp
  ring

/-- The derivative of the squared detuning (j−j0)(u+j)(u+j+j0)/j with respect to the splitting j, taken at j = j0, is (u+j0)(u+2·j0)/j0. -/
theorem squared_detuning_derivative_at_symmetric_point (u j0 : ℝ) (hu : 0 < u) (hj0 : 0 < j0) :
    deriv (fun j ↦ (j - j0) * (u + j) * (u + j + j0) / j) j0 = (u + j0) * (u + 2 * j0) / j0 := by
  have hder : HasDerivAt (fun j ↦ (j - j0) * (u + j) * (u + j + j0) / j) _ j0 :=
    ((((hasDerivAt_id' _).sub_const j0).fun_mul ((hasDerivAt_id' _).const_add u)).fun_mul (((hasDerivAt_id' _).const_add u).add_const j0)).fun_div (hasDerivAt_id' _) (by positivity)
  rw [hder.deriv]
  field_simp
  ring

/-- The ratio of dephasing time scales, τ/τ₀ = (u+j0)(u+2·j0)/u², equals 1 + 3·j0/u + 2·j0²/u². -/
theorem dephasing_time_ratio_expanded (u j0 : ℝ) (hu : 0 < u) (hj0 : 0 < j0) :
    (u + j0) * (u + 2 * j0) / u ^ 2 = 1 + 3 * j0 / u + 2 * j0 ^ 2 / u ^ 2 := by
  field_simp
  ring

/-- The factor x²/(1+x²)² in the first-order noise correction to the envelope falls short of 1/4 by exactly (1−x²)²/(4(1+x²)²). -/
theorem envelope_correction_factor_gap_to_one_quarter (x : ℝ) (hx : 0 < x) :
    1 / 4 - x ^ 2 / (1 + x ^ 2) ^ 2 = (1 - x ^ 2) ^ 2 / (4 * (1 + x ^ 2) ^ 2) := by
  field_simp
  ring

end ExchangeSplittingAndDephasingAtThe
